import Mathlib

/-!
# An electron bound by a single charge above a quantum well: local energy and lowest levels

An electron of effective mass m moves in a plane at distance h below a fixed charge +e, in the unscreened potential −U/√(1+r²/h²), with depth U and in-plane radius r. The parabolic approximation has frequency ω₀ and oscillator length ℓ = √(ħ/(mω₀)). Energies are measured from the well bottom in units of ħω₀.

In the theorems, y is λ = ℓ²/h², Ms is the angular momentum magnitude M in units of ħ, uu is u = 1/√(1+r²/h²), and kk is the constant k in the trial function χ = r^M exp(−k/(λu)).

Two expressions are taken as given. With K the scaled radial Hamiltonian, the local energy (Kχ)/χ is
(1−u)/λ + (k/2)[u³+(2M+1)u] − k²(1−u²)/(2λ).
To second order in λ, the lowest level at given M is
(M+1)[1 − (3/8)(M+2)λ + (M+2)(4M+39)λ²/128].
The theorems are algebraic steps on these expressions.
-/

open Real

namespace AnElectronBoundByASingle

/-- For positive λ, k, M and u, the local energy of the trial function equals (M+1)k + (1−u)[1 − k² − (M+2)λk]/λ + (k/2)(1−u)²(k/λ + u + 2). -/
theorem local_energy_in_powers_of_one_minus_u (y kk Ms uu : ℝ) (hy : 0 < y) (hkk : 0 < kk) (hMs : 0 < Ms) (huu : 0 < uu) :
    (1 - uu) / y + kk / 2 * (uu ^ 3 + (2 * Ms + 1) * uu) - kk ^ 2 * (1 - uu ^ 2) / (2 * y) = (Ms + 1) * kk + (1 - uu) * (1 - kk ^ 2 - (Ms + 2) * y * kk) / y + kk / 2 * (1 - uu) ^ 2 * (kk / y + uu + 2) := by
  field_simp
  ring

/-- At M = 0, the ground state, the second-order expression for the level equals 1 − (3/4)λ + (39/64)λ². -/
theorem second_order_level_at_angular_momentum_zero (y : ℝ) (hy : 0 < y) :
    (0 + 1) * (1 - 3 / 8 * (0 + 2) * y + (0 + 2) * (4 * 0 + 39) * y ^ 2 / 128) = 1 - 3 / 4 * y + 39 / 64 * y ^ 2 := by
  ring

/-- At M = 1, the second-order expression for the lowest level equals 2 − (9/4)λ + (129/64)λ². -/
theorem second_order_level_at_angular_momentum_one (y : ℝ) (hy : 0 < y) :
    (1 + 1) * (1 - 3 / 8 * (1 + 2) * y + (1 + 2) * (4 * 1 + 39) * y ^ 2 / 128) = 2 - 9 / 4 * y + 129 / 64 * y ^ 2 := by
  ring

end AnElectronBoundByASingle
